import Mathlib

/-!
# Suppressor adsorption and burial during metal growth

A suppressor adsorbs on a growing metal surface and is buried by the growth. It arrives by steady diffusion (coefficient D) through a layer of thickness d, with concentration Cbulk at the outer edge. With x the free fraction of adsorption sites, the adsorption rate per site is k times the surface concentration times x, and the burial rate per site is v(1−x)/λ. The growth rate is v = s·[v₀x+v₁(1−x)], where v₀>v₁ and s depends on the potential.

Γ is the saturation density of the suppressor, m = D/(Γkd) and r = v₁/(v₀−v₁). The dimensionless drive is w = s·(v₀−v₁)/(λk·Cbulk), and W is its steady-state value at x. A and B are the cube roots of m and r. In the critical case A+B = 1, a denotes A, so r = (1−a)³.
-/

open Real

namespace SuppressorAdsorptionAndBurialDuringMetal

/-- The surface concentration m·Cbulk/(m + x) makes the diffusive supply of suppressor equal to its uptake by adsorption. -/
theorem surface_concentration_balances_diffusion_and_adsorption (m x Cbulk : ℝ) (hm : 0 < m) (hx : 0 < x) (hCbulk : 0 < Cbulk) :
    m * (Cbulk - m * Cbulk / (m + x)) = m * Cbulk / (m + x) * x := by
  field_simp
  ring

/-- The ratio of m to the steady-state drive W is a sum of a term in 1/x, a constant, a linear term and a quadratic term in the free fraction x. -/
theorem reciprocal_steady_drive_expansion (m r x W : ℝ) (hm : 0 < m) (hr : 0 < r) (hx : 0 < x)
    (hne : (m + x) * (r + x) * (1 - x) ≠ 0) (hne1 : W ≠ 0)
    (eW : W = m * x / ((m + x) * (r + x) * (1 - x))) :
    m / W = m * r / x + (m + r - m * r) + (1 - m - r) * x - x ^ 2 := by
  subst eW
  field_simp
  ring

/-- The derivative of the steady-state drive with respect to the free fraction x is a prefactor m/(m/W)² times the difference between 2x + mr/x² and 1 − m − r. -/
theorem deriv_steady_drive_wrt_free_fraction (m r x W : ℝ) (hm : 0 < m) (hr : 0 < r) (hx : 0 < x)
    (hne : (m + x) * (r + x) * (1 - x) ≠ 0) (hne1 : (m / W) ^ 2 ≠ 0) (hne2 : W ≠ 0)
    (eW : W = m * x / ((m + x) * (r + x) * (1 - x))) :
    deriv (fun x ↦ m * x / ((m + x) * (r + x) * (1 - x))) x = m / (m / W) ^ 2 * (2 * x + m * r / x ^ 2 - (1 - m - r)) := by
  subst eW
  have hder : HasDerivAt (fun x ↦ m * x / ((m + x) * (r + x) * (1 - x))) _ x :=
    ((hasDerivAt_id' _).const_mul m).fun_div ((((hasDerivAt_id' _).const_add m).fun_mul ((hasDerivAt_id' _).const_add r)).fun_mul ((hasDerivAt_id' _).const_sub 1)) hne
  rw [hder.deriv]
  field_simp
  ring

/-- The expression m + r + 3(mr)^(1/3) − 1, written in the cube roots A and B, has A + B − 1 as a factor. -/
theorem fold_condition_factors_in_cube_roots (A B : ℝ) (hA : 0 < A) (hB : 0 < B) :
    A ^ 3 + B ^ 3 + 3 * A * B - 1 = (A + B - 1) * (A ^ 2 + B ^ 2 + 1 - A * B + A + B) := by
  ring

/-- The factor that multiplies A + B − 1 in the factorisation of A³ + B³ + 3AB − 1 is half the sum of the squares of A − B, A + 1 and B + 1. -/
theorem cofactor_eq_half_sum_of_squares (A B : ℝ) (hA : 0 < A) (hB : 0 < B) :
    A ^ 2 + B ^ 2 + 1 - A * B + A + B = ((A - B) ^ 2 + (A + 1) ^ 2 + (B + 1) ^ 2) / 2 := by
  ring

/-- Burial rate minus adsorption rate per site, in units of k·Cbulk, equals (r + x)(1 − x) times the difference between the drive w and its steady-state value W. -/
theorem burial_minus_adsorption_eq_drive_difference (m r x w W : ℝ) (hm : 0 < m) (hr : 0 < r) (hx : 0 < x) (hw : 0 < w)
    (hne : (m + x) * (r + x) * (1 - x) ≠ 0) (eW : W = m * x / ((m + x) * (r + x) * (1 - x))) :
    w * (r + x) * (1 - x) - m * x / (m + x) = (r + x) * (1 - x) * (w - W) := by
  subst eW
  grind

/-- The difference between burial and adsorption rates, in units of k·Cbulk and multiplied by m + x, is −w times a cubic polynomial in the free fraction x. -/
theorem steady_state_balance_as_cubic (m r x w : ℝ) (hm : 0 < m) (hr : 0 < r) (hx : 0 < x) (hw : 0 < w) :
    w * (m + x) * (r + x) * (1 - x) - m * x = (-w) * (x ^ 3 - (1 - m - r) * x ^ 2 - (m + r - m * r - m / w) * x - m * r) := by
  field_simp
  ring

/-- In the critical case m = a³ and r = (1 − a)³, the derivative of the steady-state drive with respect to the free fraction is zero at x = a(1 − a). -/
theorem steady_drive_stationary_at_critical_point (a : ℝ) (ha : 0 < a)
    (hne : (a ^ 3 + a * (1 - a)) * ((1 - a) ^ 3 + a * (1 - a)) * (1 - a * (1 - a)) ≠ 0) :
    deriv (fun x ↦ a ^ 3 * x / ((a ^ 3 + x) * ((1 - a) ^ 3 + x) * (1 - x))) (a * (1 - a)) = 0 := by
  have hder : HasDerivAt (fun x ↦ a ^ 3 * x / ((a ^ 3 + x) * ((1 - a) ^ 3 + x) * (1 - x))) _ (a * (1 - a)) :=
    ((hasDerivAt_id' _).const_mul (a ^ 3)).fun_div ((((hasDerivAt_id' _).const_add (a ^ 3)).fun_mul ((hasDerivAt_id' _).const_add ((1 - a) ^ 3))).fun_mul ((hasDerivAt_id' _).const_sub 1)) (by positivity)
  rw [hder.deriv]
  ring

/-- In the critical case m = a³ and r = (1 − a)³, the steady-state drive at the free fraction a(1 − a) is the cube of a/(1 − a(1 − a)). -/
theorem critical_drive_value (a : ℝ) (ha : 0 < a)
    (hne : (a ^ 3 + a * (1 - a)) * ((1 - a) ^ 3 + a * (1 - a)) * (1 - a * (1 - a)) ≠ 0)
    (hne1 : 1 - a * (1 - a) ≠ 0) :
    a ^ 3 * (a * (1 - a)) / ((a ^ 3 + a * (1 - a)) * ((1 - a) ^ 3 + a * (1 - a)) * (1 - a * (1 - a))) = (a / (1 - a * (1 - a))) ^ 3 := by
  grind

end SuppressorAdsorptionAndBurialDuringMetal
